import Mathlib

/-!
# Capillary condensation in a slit with wetting films

A slit of width L with completely wet walls is open to undersaturated ideal vapour. Interfaces are sharp, the liquid incompressible, dispersion forces additive and nonretarded. Each wall carries a film of thickness l, leaving a gap D = L−2l. Here g is the liquid–vapour tension, p the vapour's pressure minus the liquid's at equal chemical potential, b = (A_sw−A_ww)/(12π) and cc = A_ww/(12π), with solid–liquid and liquid–liquid Hamaker constants A_sw and A_ww.

Relative to the filled slit, the grand potential per area is Φ₀+U: Φ₀ = 2g−p(L−2l)+2b/l² describes independent films, and U = −2b/(D+l)²−cc/D² the coupling across the gap. Φ₀ is stationary in l when p = 2b/l³. Condensation occurs where the grand potential's local minimum in l is zero. To first order, U shifts the condensation width by U/p, evaluated at the independent-film solution.
-/

open Real

namespace CapillaryCondensationInASlitWith

/-- With the stationarity condition b = pl³/2 substituted, the grand potential per area of independent films, Φ₀, equals 2g − p(L − 3l). -/
theorem independent_film_potential_at_stationary_thickness (l L p g : ℝ) (hl : 0 < l) (hL : 0 < L) (hp : 0 < p) (hg : 0 < g) :
    2 * g - p * (L - 2 * l) + 2 * (p * l ^ 3 / 2) / l ^ 2 = 2 * g - p * (L - 3 * l) := by
  field_simp
  ring

/-- The coupling energy per area U divided by the pressure difference p = 2b/l³, which is the expression for the first-order shift of the condensation width, equals −l³[1/(D + l)² + cc/(2bD²)]. -/
theorem coupling_energy_over_pressure_difference (l D b cc : ℝ) (hl : 0 < l) (hD : 0 < D) (hb : 0 < b) (hcc : 0 < cc) :
    ((-2) * b / (D + l) ^ 2 - cc / D ^ 2) / (2 * b / l ^ 3) = (-l ^ 3) * (1 / (D + l) ^ 2 + cc / (2 * b * D ^ 2)) := by
  field_simp
  ring

end CapillaryCondensationInASlitWith
